import Mathlib

/-!
# Time for a liquid gallium source to saturate with arsenic: complete and partial uptake

A well-mixed melt, initially Ns moles of pure gallium, is fed with AsCl₃ in hydrogen at constant molar rate Fs from time t = 0. A constant fraction es of the chlorine leaves as GaCl, the rest as HCl; gallium leaves in no other form. A constant fraction hs of the arriving arsenic (the uptake) dissolves; the rest escapes as As₄. Until a GaAs crust forms, the melt therefore holds Ns − 3·es·Fs·t moles of gallium and hs·Fs·t moles of arsenic. The crust begins when the arsenic atom fraction, arsenic moles over total moles, reaches the solubility ys. MG and MA are the molar masses of gallium and arsenic. Assuming complete uptake (hs = 1) is wrong whenever arsenic escapes. All variables are taken positive and all denominators nonzero.
-/

open Real

namespace TimeForALiquidGalliumSource

/-- If all arriving arsenic dissolved, the arsenic atom fraction would equal the solubility ys at the time t_w = ys·Ns / (Fs·(1 − ys + 3·es·ys)). -/
theorem complete_uptake_fraction_equals_solubility (Ns Fs es ys : ℝ) (hNs : 0 < Ns) (hFs : 0 < Fs) (hes : 0 < es) (hys : 0 < ys)
    (hne : Ns - 3 * es * Fs * (ys * Ns / (Fs * (1 - ys + 3 * es * ys))) + Fs * (ys * Ns / (Fs * (1 - ys + 3 * es * ys))) ≠ 0)
    (hne1 : Fs * (1 - ys + 3 * es * ys) ≠ 0) :
    Fs * (ys * Ns / (Fs * (1 - ys + 3 * es * ys))) / (Ns - 3 * es * Fs * (ys * Ns / (Fs * (1 - ys + 3 * es * ys))) + Fs * (ys * Ns / (Fs * (1 - ys + 3 * es * ys)))) = ys := by
  grind

/-- With uptake hs, the derivative of the arsenic atom fraction with respect to time t is hs·Fs·Ns / (Ns + (hs − 3·es)·Fs·t)². -/
theorem arsenic_fraction_time_derivative (t Ns Fs es hs : ℝ) (ht : 0 < t) (hNs : 0 < Ns) (hFs : 0 < Fs) (hes : 0 < es)
    (hhs : 0 < hs) (hne : Ns - 3 * es * Fs * t + hs * Fs * t ≠ 0)
    (hne1 : (Ns + (hs - 3 * es) * Fs * t) ^ 2 ≠ 0) :
    deriv (fun t ↦ hs * Fs * t / (Ns - 3 * es * Fs * t + hs * Fs * t)) t = hs * Fs * Ns / (Ns + (hs - 3 * es) * Fs * t) ^ 2 := by
  have hder : HasDerivAt (fun t ↦ hs * Fs * t / (Ns - 3 * es * Fs * t + hs * Fs * t)) _ t :=
    ((hasDerivAt_id' _).const_mul (hs * Fs)).fun_div ((((hasDerivAt_id' _).const_mul (3 * es * Fs)).const_sub Ns).fun_add ((hasDerivAt_id' _).const_mul (hs * Fs))) hne
  rw [hder.deriv]
  ring

/-- With uptake hs, the arsenic atom fraction equals the solubility ys at the saturation time t_s = ys·Ns / (Fs·(hs·(1 − ys) + 3·es·ys)). -/
theorem partial_uptake_fraction_equals_solubility (Ns Fs es hs ys : ℝ) (hNs : 0 < Ns) (hFs : 0 < Fs) (hes : 0 < es) (hhs : 0 < hs)
    (hys : 0 < ys)
    (hne : Ns - 3 * es * Fs * (ys * Ns / (Fs * (hs * (1 - ys) + 3 * es * ys))) + hs * Fs * (ys * Ns / (Fs * (hs * (1 - ys) + 3 * es * ys))) ≠ 0)
    (hne1 : Fs * (hs * (1 - ys) + 3 * es * ys) ≠ 0) :
    hs * Fs * (ys * Ns / (Fs * (hs * (1 - ys) + 3 * es * ys))) / (Ns - 3 * es * Fs * (ys * Ns / (Fs * (hs * (1 - ys) + 3 * es * ys))) + hs * Fs * (ys * Ns / (Fs * (hs * (1 - ys) + 3 * es * ys)))) = ys := by
  grind

/-- At hs = 1, the expression for the saturation time t_s reduces to the complete-uptake time t_w. -/
theorem saturation_time_at_unit_uptake (Ns Fs es ys : ℝ) (hNs : 0 < Ns) (hFs : 0 < Fs) (hes : 0 < es) (hys : 0 < ys)
    (hne : Fs * (1 * (1 - ys) + 3 * es * ys) ≠ 0) (hne1 : Fs * (1 - ys + 3 * es * ys) ≠ 0) :
    ys * Ns / (Fs * (1 * (1 - ys) + 3 * es * ys)) = ys * Ns / (Fs * (1 - ys + 3 * es * ys)) := by
  ring

/-- At the saturation time t_s, the melt holds Ns·hs·(1 − ys) / (hs·(1 − ys) + 3·es·ys) moles of gallium. -/
theorem gallium_left_at_saturation (Ns Fs es hs ys : ℝ) (hNs : 0 < Ns) (hFs : 0 < Fs) (hes : 0 < es) (hhs : 0 < hs)
    (hys : 0 < ys) (hne : Fs * (hs * (1 - ys) + 3 * es * ys) ≠ 0)
    (hne1 : hs * (1 - ys) + 3 * es * ys ≠ 0) :
    Ns - 3 * es * Fs * (ys * Ns / (Fs * (hs * (1 - ys) + 3 * es * ys))) = Ns * hs * (1 - ys) / (hs * (1 - ys) + 3 * es * ys) := by
  field_simp
  ring

/-- The initial mass of the melt minus the mass of its gallium and dissolved arsenic at time t is Fs·t·(3·es·MG − hs·MA). -/
theorem melt_mass_loss_before_crust (t Ns Fs MG MA es hs : ℝ) (ht : 0 < t) (hNs : 0 < Ns) (hFs : 0 < Fs) (hMG : 0 < MG)
    (hMA : 0 < MA) (hes : 0 < es) (hhs : 0 < hs) :
    Ns * MG - ((Ns - 3 * es * Fs * t) * MG + hs * Fs * t * MA) = Fs * t * (3 * es * MG - hs * MA) := by
  ring

/-- Inserting the mass loss Δm for uptake hs into (Δm/(Fs·t) + MA) / (3·MG), the formula for the chlorine fraction leaving as GaCl that assumes complete uptake, gives the apparent value es + (1 − hs)·MA / (3·MG). -/
theorem apparent_chlorine_fraction_from_mass_loss (t Fs MG MA es hs : ℝ) (ht : 0 < t) (hFs : 0 < Fs) (hMG : 0 < MG) (hMA : 0 < MA)
    (hes : 0 < es) (hhs : 0 < hs) :
    (Fs * t * (3 * es * MG - hs * MA) / (Fs * t) + MA) / (3 * MG) = es + (1 - hs) * MA / (3 * MG) := by
  field_simp
  ring

/-- The ratio t_s/t_w, written as (1 − ys + 3·es·ys) / (hs·(1 − ys) + 3·es·ys), minus 1/hs equals −3·es·ys·(1 − hs) / (hs·(hs·(1 − ys) + 3·es·ys)). -/
theorem saturation_time_ratio_minus_inverse_uptake (es hs ys : ℝ) (hes : 0 < es) (hhs : 0 < hs) (hys : 0 < ys)
    (hne : hs * (1 - ys) + 3 * es * ys ≠ 0) (hne1 : hs * (hs * (1 - ys) + 3 * es * ys) ≠ 0) :
    (1 - ys + 3 * es * ys) / (hs * (1 - ys) + 3 * es * ys) - 1 / hs = (-3) * es * ys * (1 - hs) / (hs * (hs * (1 - ys) + 3 * es * ys)) := by
  grind

/-- At the time t_w at which complete uptake would give saturation, a melt with uptake hs has the arsenic atom fraction hs·ys / (1 − (1 − hs)·ys). -/
theorem arsenic_fraction_at_complete_uptake_time (Ns Fs es hs ys : ℝ) (hNs : 0 < Ns) (hFs : 0 < Fs) (hes : 0 < es) (hhs : 0 < hs)
    (hys : 0 < ys)
    (hne : Ns + (hs - 3 * es) * Fs * (ys * Ns / (Fs * (1 - ys + 3 * es * ys))) ≠ 0)
    (hne1 : Fs * (1 - ys + 3 * es * ys) ≠ 0) (hne2 : 1 - (1 - hs) * ys ≠ 0) :
    hs * Fs * (ys * Ns / (Fs * (1 - ys + 3 * es * ys))) / (Ns + (hs - 3 * es) * Fs * (ys * Ns / (Fs * (1 - ys + 3 * es * ys)))) = hs * ys / (1 - (1 - hs) * ys) := by
  grind

end TimeForALiquidGalliumSource
